import Mathlib

/-!
# Legendre values of the Rys recurrence coefficients at T = 0

Electron-repulsion integrals over Gaussians can be evaluated with the monic Rys polynomials pₙ(x), orthogonal on 0 < x < 1 with weight x^(−1/2) exp(−Tx). They obey xpₙ = pₙ₊₁ + aₙpₙ + bₙpₙ₋₁. At T = 0, pₙ(t²) is the monic Legendre polynomial Λ₂ₙ(t), and Bonnet's recurrence reads tΛₖ = Λₖ₊₁ + λₖΛₖ₋₁ with λₖ = k²/(4k² − 1). Applying it twice gives aₙ = λ₂ₙ + λ₂ₙ₊₁ and bₙ = λ₂ₙλ₂ₙ₋₁ at T = 0. These facts are taken as premises; the theorems prove the algebra that brings this sum and this product into closed form.

The symbol n is the degree of the Rys polynomial, treated as a positive real number. Aleg and Bleg denote the closed forms of aₙ and bₙ at T = 0, each specified by a hypothesis. All denominators are assumed nonzero.
-/

open Real

namespace LegendreValuesOfTheRysRecurrence

/-- For n > 0 and nonzero denominators, the sum λ₂ₙ + λ₂ₙ₊₁ of Bonnet coefficients equals Aleg = (8n² + 4n − 1)/[(4n − 1)(4n + 3)]. -/
theorem bonnet_coefficient_sum_closed_form (n Aleg : ℝ) (hn : 0 < n) (hne : (4 * n - 1) * (4 * n + 3) ≠ 0)
    (hne1 : 4 * (2 * n) ^ 2 - 1 ≠ 0) (hne2 : 4 * (2 * n + 1) ^ 2 - 1 ≠ 0)
    (eAleg : Aleg = (8 * n ^ 2 + 4 * n - 1) / ((4 * n - 1) * (4 * n + 3))) :
    (2 * n) ^ 2 / (4 * (2 * n) ^ 2 - 1) + (2 * n + 1) ^ 2 / (4 * (2 * n + 1) ^ 2 - 1) = Aleg := by
  subst eAleg
  grind

/-- For n > 0 and nonzero denominators, the product λ₂ₙλ₂ₙ₋₁ of Bonnet coefficients equals Bleg = 4n²(2n − 1)²/[(4n − 3)(4n − 1)²(4n + 1)]. -/
theorem bonnet_coefficient_product_closed_form (n Bleg : ℝ) (hn : 0 < n) (hne : (4 * n - 3) * (4 * n - 1) ^ 2 * (4 * n + 1) ≠ 0)
    (hne1 : 4 * (2 * n) ^ 2 - 1 ≠ 0) (hne2 : 4 * (2 * n - 1) ^ 2 - 1 ≠ 0)
    (eBleg : Bleg = 4 * n ^ 2 * (2 * n - 1) ^ 2 / ((4 * n - 3) * (4 * n - 1) ^ 2 * (4 * n + 1))) :
    (2 * n) ^ 2 / (4 * (2 * n) ^ 2 - 1) * ((2 * n - 1) ^ 2 / (4 * (2 * n - 1) ^ 2 - 1)) = Bleg := by
  subst eBleg
  grind

end LegendreValuesOfTheRysRecurrence
